import Mathlib

/-!
# Radial equation on a logarithmic grid: the centrifugal term and the 2s starting coefficients

In Hartree atomic units, a nonrelativistic electron with angular momentum l and energy E moves at distance r from a point nucleus of charge z > 0, in the potential −z/r + W(r). Substituting r = eˣ and u = √r·y for the reduced radial function u turns the radial equation into d²y/dx² = [λ² + 2r²(−z/r + W − E)]y, with λ = l + 1/2.

Near the nucleus the regular solution is y = r^λ(1 + c₁r + c₂r² + …), where c₁ = −z/(l + 1) and c₂ = (z²/(l + 1) + W(0) − E)/(2l + 3). For a bare nucleus (W = 0), the 2s state has l = 0, E = −z²/8 and y = √r·(1 − zr/2)·exp(−zr/2). These formulas are taken as given; the theorems check algebra and calculus steps.
-/

open Real

namespace RadialEquationOnALogarithmicGrid

/-- The centrifugal factor l(l + 1) plus 1/4 equals (l + 1/2)², which is λ². -/
theorem centrifugal_factor_add_quarter_eq_square (l : ℝ) :
    l * (l + 1) + 1 / 4 = (l + 1 / 2) ^ 2 := by
  ring

/-- The factor (1 − zr/2)·exp(−zr/2) of the 2s function has derivative −z with respect to r at r = 0. This derivative is its linear coefficient c₁. -/
theorem two_s_factor_deriv_at_nucleus_eq_neg_charge (z : ℝ) (hz : 0 < z) :
    deriv (fun r ↦ (1 - z * r / 2) * exp ((-z) * r / 2)) 0 = -z := by
  have hder : HasDerivAt (fun r ↦ (1 - z * r / 2) * exp ((-z) * r / 2)) _ 0 :=
    ((((hasDerivAt_id' _).const_mul z).div_const 2).const_sub 1).fun_mul (((hasDerivAt_id' _).const_mul (-z)).div_const 2).exp
  rw [hder.deriv]
  simp
  ring

/-- The expression for c₂ at the 2s values l = 0, W(0) = 0 and E = −z²/8, namely (z² + z²/8)/3, equals 3z²/8. -/
theorem two_s_quadratic_coefficient_formula_value (z : ℝ) (hz : 0 < z) :
    (z ^ 2 + z ^ 2 / 8) / 3 = 3 * z ^ 2 / 8 := by
  ring

end RadialEquationOnALogarithmicGrid
